import Mathlib

/-!
# Spin–orbit doublet: splitting and depression of the barycentre

An electron moves in a pseudopotential with radial potentials Va for j = l+1/2 and Vb for j = l−1/2; ll is l (ħ = 1). The L·s eigenvalues are lamp = l/2 and lamm = −(l+1)/2, with normalised (2j+1) weights wtp and wtm. The spin–orbit potential W = 2(Va − Vb)/(2l+1), multiplied by a strength factor sc, perturbs the lowest level ε₀ of the weight-averaged potential. Eplus and Eminus are the shifts from ε₀, truncated at third order: sc·λ·zt − sc²·λ²·Sg + sc³·λ³·Tg at λ = lamp, lamm. Here zt is the unperturbed expectation value of W, Sg is minus the second-order coefficient, and Tg is the third-order coefficient. The splitting is Δ = Eplus − Eminus, the barycentre depression is δ = −(wtp·Eplus + wtm·Eminus), and D = zt²/Sg. The theorems take ll, Va, Vb, sc, zt, Sg, Tg positive.
-/

open Real

namespace SpinOrbitDoubletSplittingAndDepression

/-- For j = l + 1/2, the L·s eigenvalue [j(j+1) − l(l+1) − 3/4]/2 equals l/2. -/
theorem spin_orbit_eigenvalue_j_plus (ll lamp : ℝ) (hll : 0 < ll) (elamp : lamp = ll / 2) :
    ((ll + 1 / 2) * (ll + 3 / 2) - ll * (ll + 1) - 3 / 4) / 2 = lamp := by
  subst elamp
  ring

/-- For j = l − 1/2, the L·s eigenvalue [j(j+1) − l(l+1) − 3/4]/2 equals −(l+1)/2. -/
theorem spin_orbit_eigenvalue_j_minus (ll lamm : ℝ) (hll : 0 < ll) (elamm : lamm = (-(ll + 1)) / 2) :
    ((ll - 1 / 2) * (ll + 1 / 2) - ll * (ll + 1) - 3 / 4) / 2 = lamm := by
  subst elamm
  ring

/-- The weight-averaged potential plus lamp·W equals Va, the potential for j = l + 1/2. -/
theorem average_plus_spin_orbit_gives_j_plus_potential (ll Va Vb lamp wtm wtp : ℝ) (hll : 0 < ll) (hVa : 0 < Va) (hVb : 0 < Vb)
    (elamp : lamp = ll / 2) (ewtm : wtm = ll / (2 * ll + 1))
    (ewtp : wtp = (ll + 1) / (2 * ll + 1)) :
    wtp * Va + wtm * Vb + lamp * 2 * (Va - Vb) / (2 * ll + 1) = Va := by
  subst ewtp ewtm elamp
  field_simp
  ring

/-- The weight-averaged potential plus lamm·W equals Vb, the potential for j = l − 1/2. -/
theorem average_plus_spin_orbit_gives_j_minus_potential (ll Va Vb lamm wtm wtp : ℝ) (hll : 0 < ll) (hVa : 0 < Va) (hVb : 0 < Vb)
    (elamm : lamm = (-(ll + 1)) / 2) (ewtm : wtm = ll / (2 * ll + 1))
    (ewtp : wtp = (ll + 1) / (2 * ll + 1)) :
    wtp * Va + wtm * Vb + lamm * 2 * (Va - Vb) / (2 * ll + 1) = Vb := by
  subst ewtp ewtm elamm
  field_simp
  ring

/-- The weighted mean of the squares of the two L·s eigenvalues is l(l+1)/4. -/
theorem weighted_second_moment_of_spin_orbit_eigenvalues (ll lamm lamp wtm wtp : ℝ) (hll : 0 < ll) (elamm : lamm = (-(ll + 1)) / 2)
    (elamp : lamp = ll / 2) (ewtm : wtm = ll / (2 * ll + 1))
    (ewtp : wtp = (ll + 1) / (2 * ll + 1)) :
    wtp * lamp ^ 2 + wtm * lamm ^ 2 = ll * (ll + 1) / 4 := by
  subst ewtp ewtm elamp elamm
  field_simp
  ring

/-- The weighted mean of the cubes of the two L·s eigenvalues is −l(l+1)/8. -/
theorem weighted_third_moment_of_spin_orbit_eigenvalues (ll lamm lamp wtm wtp : ℝ) (hll : 0 < ll) (elamm : lamm = (-(ll + 1)) / 2)
    (elamp : lamp = ll / 2) (ewtm : wtm = ll / (2 * ll + 1))
    (ewtp : wtp = (ll + 1) / (2 * ll + 1)) :
    wtp * lamp ^ 3 + wtm * lamm ^ 3 = (-ll) * (ll + 1) / 8 := by
  subst ewtp ewtm elamp elamm
  field_simp
  ring

/-- With the level shifts truncated at third order, the splitting is Δ = (l + 1/2)·[sc·zt + sc²·Sg/2 + sc³·(l² + l + 1)·Tg/4]. -/
theorem doublet_splitting_to_third_order (ll sc zt Sg Tg lamm Eminus lamp Eplus : ℝ) (hll : 0 < ll) (hsc : 0 < sc) (hzt : 0 < zt)
    (hSg : 0 < Sg) (hTg : 0 < Tg) (elamm : lamm = (-(ll + 1)) / 2)
    (eEminus : Eminus = sc * lamm * zt - sc ^ 2 * lamm ^ 2 * Sg + sc ^ 3 * lamm ^ 3 * Tg)
    (elamp : lamp = ll / 2)
    (eEplus : Eplus = sc * lamp * zt - sc ^ 2 * lamp ^ 2 * Sg + sc ^ 3 * lamp ^ 3 * Tg) :
    Eplus - Eminus = (ll + 1 / 2) * (sc * zt + sc ^ 2 * Sg / 2 + sc ^ 3 * (ll ^ 2 + ll + 1) * Tg / 4) := by
  subst eEplus elamp eEminus elamm
  ring

/-- With the level shifts truncated at third order, the depression of the barycentre is δ = (l(l+1)/4)·(sc²·Sg + sc³·Tg/2), with no term of first order in sc. -/
theorem barycentre_depression_to_third_order (ll sc zt Sg Tg lamm Eminus lamp Eplus wtm wtp : ℝ) (hll : 0 < ll) (hsc : 0 < sc)
    (hzt : 0 < zt) (hSg : 0 < Sg) (hTg : 0 < Tg) (elamm : lamm = (-(ll + 1)) / 2)
    (eEminus : Eminus = sc * lamm * zt - sc ^ 2 * lamm ^ 2 * Sg + sc ^ 3 * lamm ^ 3 * Tg)
    (elamp : lamp = ll / 2)
    (eEplus : Eplus = sc * lamp * zt - sc ^ 2 * lamp ^ 2 * Sg + sc ^ 3 * lamp ^ 3 * Tg)
    (ewtm : wtm = ll / (2 * ll + 1)) (ewtp : wtp = (ll + 1) / (2 * ll + 1)) :
    -(wtp * Eplus + wtm * Eminus) = ll * (ll + 1) / 4 * (sc ^ 2 * Sg + sc ^ 3 * Tg / 2) := by
  subst ewtp ewtm eEplus elamp eEminus elamm
  field_simp
  ring

/-- The expression (Sg + sc·Tg/2)·D/(zt + sc·Sg/2)² has derivative Tg/(2·Sg) − Sg/zt with respect to sc at sc = 0. This expression is the ratio of δ, taken to third order, to the quadratic law l(l+1)Δ²/((2l+1)²D), with Δ taken to second order. -/
theorem first_correction_to_quadratic_law (zt Sg Tg : ℝ) (hzt : 0 < zt) (hSg : 0 < Sg) (hTg : 0 < Tg)
    (hne : (zt + 0 * Sg / 2) ^ 2 ≠ 0) :
    deriv (fun sc ↦ (Sg + sc * Tg / 2) * (zt ^ 2 / Sg) / (zt + sc * Sg / 2) ^ 2) 0 = Tg / (2 * Sg) - Sg / zt := by
  have hder : HasDerivAt (fun sc ↦ (Sg + sc * Tg / 2) * (zt ^ 2 / Sg) / (zt + sc * Sg / 2) ^ 2) _ 0 :=
    (((((hasDerivAt_id' _).mul_const Tg).div_const 2).const_add Sg).mul_const (zt ^ 2 / Sg)).fun_div (((((hasDerivAt_id' _).mul_const Sg).div_const 2).const_add zt).fun_pow 2) (by positivity)
  rw [hder.deriv]
  field_simp
  ring

/-- The prefactor l(l+1)/(4(l + 1/2)²) of Δ²/D in the quadratic law for δ equals [1 − 1/(2l+1)²]/4. -/
theorem quadratic_law_prefactor (ll : ℝ) (hll : 0 < ll) :
    ll * (ll + 1) / (4 * (ll + 1 / 2) ^ 2) = (1 - 1 / (2 * ll + 1) ^ 2) / 4 := by
  field_simp
  ring

/-- For the third-order level shifts, the depression of the barycentre equals lΔ/(2l+1) minus the shift Eplus of the j = l + 1/2 level. -/
theorem depression_from_splitting_and_j_plus_shift (ll sc zt Sg Tg lamm Eminus lamp Eplus wtm wtp : ℝ) (hll : 0 < ll) (hsc : 0 < sc)
    (hzt : 0 < zt) (hSg : 0 < Sg) (hTg : 0 < Tg) (elamm : lamm = (-(ll + 1)) / 2)
    (eEminus : Eminus = sc * lamm * zt - sc ^ 2 * lamm ^ 2 * Sg + sc ^ 3 * lamm ^ 3 * Tg)
    (elamp : lamp = ll / 2)
    (eEplus : Eplus = sc * lamp * zt - sc ^ 2 * lamp ^ 2 * Sg + sc ^ 3 * lamp ^ 3 * Tg)
    (ewtm : wtm = ll / (2 * ll + 1)) (ewtp : wtp = (ll + 1) / (2 * ll + 1)) :
    -(wtp * Eplus + wtm * Eminus) = ll * (Eplus - Eminus) / (2 * ll + 1) - Eplus := by
  subst ewtp ewtm eEplus elamp eEminus elamm
  field_simp
  ring

/-- The quotient of l/(2l+1) and the prefactor l(l+1)/(2l+1)² is 2 − 1/(l+1). This quotient is the crossover splitting in units of D, at which the quadratic law meets the line δ = lΔ/(2l+1). -/
theorem crossover_splitting_factor (ll : ℝ) (hll : 0 < ll) :
    ll / (2 * ll + 1) / (ll * (ll + 1) / (2 * ll + 1) ^ 2) = 2 - 1 / (ll + 1) := by
  field_simp
  ring

end SpinOrbitDoubletSplittingAndDepression
